import Mathlib

/-!
# Group index and wavelength spacing of the peaks of an unbalanced Mach–Zehnder filter

Light in a single guided mode is split between two arms of unequal length and recombined. With frequency f and effective index n_eff, the group index is defined as d(f·n_eff)/df. In both theorems v is the vacuum speed of light, x a frequency and v/x its vacuum wavelength; all variables are positive.

The first theorem takes an example dispersion law n_eff(y) = a + b/y² + g·y, where y is the vacuum wavelength and a, b, g are constant coefficients.

In the second, x is the frequency of a transmission peak, l is the length difference of the arms, and g instead denotes the group index averaged over frequency between this peak and the next higher one. Their frequency separation, the free spectral range v/(g·l), is taken as given.
-/

open Real

namespace GroupIndexAndWavelengthSpacingOf

/-- For the effective index n_eff = a + b/λ² + g·λ, the group index d(f·n_eff)/df at frequency f = x equals n_eff − λ·dn_eff/dλ at the vacuum wavelength λ = v/x. -/
theorem group_index_wavelength_form_for_example_dispersion (x a b g v : ℝ) (hx : 0 < x) (ha : 0 < a) (hb : 0 < b) (hg : 0 < g) (hv : 0 < v) :
    deriv (fun x ↦ x * (a + b * x ^ 2 / v ^ 2 + g * v / x)) x = a + b / (v / x) ^ 2 + g * (v / x) - v / x * deriv (fun y ↦ a + b / y ^ 2 + g * y) (v / x) := by
  have hder1 : HasDerivAt (fun x ↦ x * (a + b * x ^ 2 / v ^ 2 + g * v / x)) _ x :=
    (hasDerivAt_id' _).fun_mul ((((((hasDerivAt_id' _).fun_pow 2).const_mul b).div_const (v ^ 2)).const_add a).fun_add ((hasDerivAt_const _ (g * v)).fun_div (hasDerivAt_id' _) (by positivity)))
  have hder2 : HasDerivAt (fun y ↦ a + b / y ^ 2 + g * y) _ (v / x) :=
    (((hasDerivAt_const _ b).fun_div ((hasDerivAt_id' _).fun_pow 2) (by positivity)).const_add a).fun_add ((hasDerivAt_id' _).const_mul g)
  rw [hder1.deriv, hder2.deriv]
  grind

/-- Two peaks at the frequencies x and x + v/(g·l) differ in vacuum wavelength by exactly λ²/(g·l + λ), where λ = v/x is the longer of the two wavelengths. -/
theorem peak_wavelength_spacing_from_frequency_spacing (x g l v : ℝ) (hx : 0 < x) (hg : 0 < g) (hl : 0 < l) (hv : 0 < v) :
    v / x - v / (x + v / (g * l)) = (v / x) ^ 2 / (g * l + v / x) := by
  field_simp
  ring

end GroupIndexAndWavelengthSpacingOf
